import Mathlib

/-!
# Tilting the drift of an overdamped diffusion: steps toward the rate functional of density and current

A particle on a ring obeys the overdamped Langevin equation dX = F dt + √(2D) dW, with drift F, constant diffusion coefficient D > 0 and Wiener process W. Fluctuations of its density ρ and current j are studied by tilting the drift to F + u. An Euler step is Gaussian, with mean drift × Δt and variance 2DΔt. The excess of j over the Fokker–Planck current Fρ − Dρ′ is w = j − Fρ + Dρ′.

In the first two theorems xF, xu, xD, xrho and xw are F, u, D, ρ and w at one point, xdx is the increment ΔX, and xdt is the time step Δt. In the third, q is the position, primes denote d/dq, and Dd, Fd, jd, rho, wd and ud are D, F, j, ρ, w and u at q.
-/

open Real

namespace TiltingTheDriftOfAnOverdamped

/-- For D > 0 and Δt > 0, the Gaussian exponent of an Euler step with drift F + u, minus that with drift F, equals u(ΔX − FΔt)/(2D) − u²Δt/(4D). -/
theorem euler_step_log_ratio_of_tilted_to_original_density (xu xF xdx xD xdt : ℝ) (hxD : 0 < xD) (hxdt : 0 < xdt) :
    ((xdx - xF * xdt) ^ 2 - (xdx - (xF + xu) * xdt) ^ 2) / (4 * xD * xdt) = xu * (xdx - xF * xdt) / (2 * xD) - xu ^ 2 * xdt / (4 * xD) := by
  field_simp
  ring

/-- For D > 0 and ρ > 0, the integrand uw/(2D) − ρu²/(4D) of the tilt functional equals w²/(4Dρ) − ρ(u − w/ρ)²/(4D). -/
theorem tilt_integrand_completed_square (xu xw xD xrho : ℝ) (hxD : 0 < xD) (hxrho : 0 < xrho) :
    xu * xw / (2 * xD) - xrho * xu ^ 2 / (4 * xD) = xw ^ 2 / (4 * xD * xrho) - xrho * (xu - xw / xrho) ^ 2 / (4 * xD) := by
  field_simp
  ring

/-- Take D = 7/10, F = 1 + sin q, j = 3/10 and ρ = (1 + (cos q)/2)/(2π). With the tilt u = w/ρ, the Fokker–Planck current (F + u)ρ − Dρ′ of the tilted drift equals j at any position q where ρ ≠ 0. -/
theorem tilted_drift_carries_prescribed_current_in_example (q Dd Fd jd rho wd ud : ℝ) (hne : rho ≠ 0) (eDd : Dd = 7 / 10) (eFd : Fd = 1 + sin q)
    (ejd : jd = 3 / 10) (erho : rho = (1 + cos q / 2) / (2 * π))
    (ewd : wd = jd - Fd * rho + Dd * deriv (fun q ↦ (1 + cos q / 2) / (2 * π)) q)
    (eud : ud = wd / rho) :
    (Fd + ud) * rho - Dd * deriv (fun q ↦ (1 + cos q / 2) / (2 * π)) q = jd := by
  subst eud ewd erho ejd eFd eDd
  have hder : HasDerivAt (fun q ↦ (1 + cos q / 2) / (2 * π)) _ q :=
    (((hasDerivAt_id' _).cos.div_const 2).const_add 1).div_const (2 * π)
  rw [hder.deriv]
  grind

end TiltingTheDriftOfAnOverdamped
